import Mathlib

/-!
# One-flux transport through slabs in series and a field-free slab

Nondegenerate carriers cross a field-free semiconductor without generation or loss. Each directed flux has the shape of a half-Maxwellian at the lattice temperature. Two slabs in series transmit the fractions p1 and p2 of the carriers entering them and reflect the rest; p12 is the transmission of the pair, with repeated reflections between the slabs included. The other theorems concern a uniform slab of thickness y that carriers enter only from the left, at position 0. At position x, jp and jm are the magnitudes of the fluxes moving right and left, and nx is the carrier density, (jp + jm)/u. The constant net flux to the right is j0, b is the mean free path for backscattering, and u is the mean forward velocity of a half-Maxwellian. The flux profiles jp = j0·(1 + (y − x)/b) and jm = j0·(y − x)/b are premises.
-/

open Real

namespace OneFluxTransportThroughSlabsIn

/-- For two slabs in series, the ratio of reflection to transmission of the pair is the sum of the ratios of the two slabs. -/
theorem reflection_to_transmission_ratio_additive (p1 p2 p12 : ℝ) (hp1 : 0 < p1) (hp2 : 0 < p2) (hne : 1 - (1 - p1) * (1 - p2) ≠ 0)
    (hne1 : p12 ≠ 0) (ep12 : p12 = p1 * p2 / (1 - (1 - p1) * (1 - p2))) :
    (1 - p12) / p12 = (1 - p1) / p1 + (1 - p2) / p2 := by
  subst ep12
  field_simp
  ring

/-- The given right-moving flux changes with position at a rate equal to minus the net flux divided by the mean free path for backscattering. -/
theorem deriv_right_moving_flux (x y b j0 jm jp : ℝ) (hx : 0 < x) (hy : 0 < y) (hb : 0 < b) (hj0 : 0 < j0)
    (ejm : jm = j0 * (y - x) / b) (ejp : jp = j0 * (1 + (y - x) / b)) :
    deriv (fun x ↦ j0 * (1 + (y - x) / b)) x = (-(jp - jm)) / b := by
  subst ejp ejm
  have hder : HasDerivAt (fun x ↦ j0 * (1 + (y - x) / b)) _ x :=
    ((((hasDerivAt_id' _).const_sub y).div_const b).const_add 1).const_mul j0
  rw [hder.deriv]
  ring

/-- The magnitude of the given left-moving flux changes with position at a rate equal to minus the net flux divided by the mean free path for backscattering. -/
theorem deriv_left_moving_flux (x y b j0 jm jp : ℝ) (hx : 0 < x) (hy : 0 < y) (hb : 0 < b) (hj0 : 0 < j0)
    (ejm : jm = j0 * (y - x) / b) (ejp : jp = j0 * (1 + (y - x) / b)) :
    deriv (fun x ↦ j0 * (y - x) / b) x = (-(jp - jm)) / b := by
  subst ejp ejm
  have hder : HasDerivAt (fun x ↦ j0 * (y - x) / b) _ x :=
    (((hasDerivAt_id' _).const_sub y).const_mul j0).div_const b
  rw [hder.deriv]
  ring

/-- The density that belongs to the given flux profiles obeys Fick's law: the net flux is minus the density gradient times the diffusion coefficient b·u/2. -/
theorem fick_law_for_slab_profile (x y b u j0 : ℝ) (hx : 0 < x) (hy : 0 < y) (hb : 0 < b) (hu : 0 < u) (hj0 : 0 < j0) :
    (-(b * u / 2)) * deriv (fun x ↦ (j0 * (1 + (y - x) / b) + j0 * (y - x) / b) / u) x = j0 := by
  have hder : HasDerivAt (fun x ↦ (j0 * (1 + (y - x) / b) + j0 * (y - x) / b) / u) _ x :=
    ((((((hasDerivAt_id' _).const_sub y).div_const b).const_add 1).const_mul j0).fun_add ((((hasDerivAt_id' _).const_sub y).const_mul j0).div_const b)).div_const u
  rw [hder.deriv]
  field_simp
  ring

/-- The carrier density at position x is j0/u times 1 + 2(y − x)/b, so it falls linearly across the slab. -/
theorem carrier_density_profile (x y b u j0 jm jp nx : ℝ) (hx : 0 < x) (hy : 0 < y) (hb : 0 < b) (hu : 0 < u)
    (hj0 : 0 < j0) (ejm : jm = j0 * (y - x) / b) (ejp : jp = j0 * (1 + (y - x) / b))
    (enx : nx = (jp + jm) / u) :
    nx = j0 / u * (1 + 2 * (y - x) / b) := by
  subst enx ejp ejm
  ring

end OneFluxTransportThroughSlabsIn
